import Mathlib

/-!
# Energies and intensities of two-hole singlets in a two-site Auger model

An Auger decay leaves two holes in a model with two equivalent sites, each with one valence orbital. Two holes repel each other with energy ua on the same site and ub on different sites; v is the hopping matrix element for one hole between the sites. Energies count from twice the one-hole site energy. The decay creates both holes on site 1, and the intensity of a line is the squared overlap of its final state with that state. There are three singlet lines. One lies at ua with intensity 1/2. The other two have energies elo (lower) and eup (upper) and intensities wlo and wup; sq is their energy separation. The formulas for these five quantities are premises.
-/

open Real

namespace EnergiesAndIntensitiesOfTwoHole

/-- The intensity-weighted mean energy of the three singlet lines equals ua, the repulsion of two holes on the same site. -/
theorem mean_energy_eq_same_site_repulsion (ua ub v sq elo eup wlo wup : ℝ) (hua : 0 < ua) (hub : 0 < ub) (hv : 0 < v)
    (hne : sq ≠ 0) (esq : sq = √((ua - ub) ^ 2 + 16 * v ^ 2))
    (eelo : elo = (ua + ub) / 2 - sq / 2) (eeup : eup = (ua + ub) / 2 + sq / 2)
    (ewlo : wlo = (1 - (ua - ub) / sq) / 4) (ewup : wup = (1 + (ua - ub) / sq) / 4) :
    ua / 2 + wup * eup + wlo * elo = ua := by
  subst ewup ewlo eeup eelo esq
  field_simp
  ring

/-- The squared distances of the upper and lower lines from ua, weighted by intensity, add up to 2v². The line at ua adds nothing, so this is the variance of the spectrum about ua. -/
theorem spectral_variance_eq_two_mul_hopping_sq (ua ub v sq elo eup wlo wup : ℝ) (hua : 0 < ua) (hub : 0 < ub) (hv : 0 < v)
    (hne : sq ≠ 0) (esq : sq = √((ua - ub) ^ 2 + 16 * v ^ 2))
    (eelo : elo = (ua + ub) / 2 - sq / 2) (eeup : eup = (ua + ub) / 2 + sq / 2)
    (ewlo : wlo = (1 - (ua - ub) / sq) / 4) (ewup : wup = (1 + (ua - ub) / sq) / 4) :
    wup * (eup - ua) ^ 2 + wlo * (elo - ua) ^ 2 = 2 * v ^ 2 := by
  subst ewup ewlo eeup eelo esq
  grind

/-- If two holes repel each other equally on the same site and on different sites, the formula for the intensity of the lower line gives 1/4. -/
theorem lower_line_intensity_of_equal_repulsions (ub v : ℝ) (hub : 0 < ub) (hv : 0 < v) (hne : √((ub - ub) ^ 2 + 16 * v ^ 2) ≠ 0) :
    (1 - (ub - ub) / √((ub - ub) ^ 2 + 16 * v ^ 2)) / 4 = 1 / 4 := by
  ring

end EnergiesAndIntensitiesOfTwoHole
